import Mathlib

/-!
# Surfactant depletion in a closed resist trench

A closed trench (width s, height y, length u) holds surfactant rinse at fixed temperature, kt=k_BT. Interfaces start bare; floor and sidewalls adsorb alike, the ends don't. Volume, wall area and flat free area are Vol=s·y·u, Aw=(2y+s)·u, Av=s·u. The dissolved concentration is x; gw and gv are adsorbed numbers per wall and free area.

Independent molecules are dissolved (energy 0, volume v per state) or adsorbed (area a per state) on walls (energy −ew·kt) or the free surface (energy −ev·kt). The adsorption lengths are mw=(v/a)·exp(ew) and mv=(v/a)·exp(ev). The one-molecule partition function is z=(Vol+mw·Aw+mv·Av)/v=d·Vol/v, with depletion factor d=1+mw·(2/s+1/y)+mv/y. The bare surface tension is g0.

In the free energy, n is the molecule number. In the Langmuir balance, n is the initial concentration, with gw=mw·x/(1+k·x), gv=mv·x and b=1+mv/y. All variables are positive.
-/

open Real

namespace SurfactantDepletionInAClosedResist

/-- The total number of molecules, dissolved, on the walls and at the free surface, divided by the trench volume equals x + gw·(2/s + 1/y) + gv/y. -/
theorem molecules_per_trench_volume (s y u x gw gv : ℝ) (hs : 0 < s) (hy : 0 < y) (hu : 0 < u) (hx : 0 < x) (hgw : 0 < gw)
    (hgv : 0 < gv) :
    (x * s * y * u + gw * (2 * y + s) * u + gv * s * u) / (s * y * u) = x + gw * (2 / s + 1 / y) + gv / y := by
  field_simp

/-- The derivative of ln z with respect to the reduced wall binding energy ew equals mw·(2/s + 1/y)/d, the probability of the wall level. -/
theorem deriv_log_partition_eq_wall_probability (s y u v a ew ev : ℝ) (hs : 0 < s) (hy : 0 < y) (hu : 0 < u) (hv : 0 < v) (ha : 0 < a)
    (hew : 0 < ew) (hev : 0 < ev) :
    deriv (fun ew ↦ log (s * y * u / v + exp ew * (2 * y + s) * u / a + exp ev * s * u / a)) ew = v / a * exp ew * (2 / s + 1 / y) / (1 + v / a * exp ew * (2 / s + 1 / y) + v / a * exp ev / y) := by
  have hder : HasDerivAt (fun ew ↦ log (s * y * u / v + exp ew * (2 * y + s) * u / a + exp ev * s * u / a)) _ ew :=
    ((((((hasDerivAt_id' _).exp.mul_const (2 * y + s)).mul_const u).div_const a).const_add (s * y * u / v)).add_const (exp ev * s * u / a)).log (by positivity)
  rw [hder.deriv]
  field_simp

/-- The derivative of ln z with respect to the reduced free-surface binding energy ev equals mv/(y·d), the probability of the free-surface level. -/
theorem deriv_log_partition_eq_free_surface_probability (s y u v a ew ev : ℝ) (hs : 0 < s) (hy : 0 < y) (hu : 0 < u) (hv : 0 < v) (ha : 0 < a)
    (hew : 0 < ew) (hev : 0 < ev) :
    deriv (fun ev ↦ log (s * y * u / v + exp ew * (2 * y + s) * u / a + exp ev * s * u / a)) ev = v / a * exp ev / y / (1 + v / a * exp ew * (2 / s + 1 / y) + v / a * exp ev / y) := by
  have hder : HasDerivAt (fun ev ↦ log (s * y * u / v + exp ew * (2 * y + s) * u / a + exp ev * s * u / a)) _ ev :=
    (((((hasDerivAt_id' _).exp.mul_const s).mul_const u).div_const a).const_add (s * y * u / v + exp ew * (2 * y + s) * u / a)).log (by positivity)
  rw [hder.deriv]
  field_simp

/-- The dissolved fraction 1/d equals s/(D∞·(s + S*)), where D∞ = 1 + (mw + mv)/y and S* = 2·mw·y/(y + mw + mv) do not depend on the width s. -/
theorem dissolved_fraction_width_dependence (s y mw mv : ℝ) (hs : 0 < s) (hy : 0 < y) (hmw : 0 < mw) (hmv : 0 < mv) :
    1 / (1 + mw * (2 / s + 1 / y) + mv / y) = s / ((1 + (mw + mv) / y) * (s + 2 * mw * y / (y + mw + mv))) := by
  field_simp
  ring

/-- The fraction of molecules on the sidewalls, 2·mw/(s·d), equals S*/(s + S*), with S* = 2·mw·y/(y + mw + mv). -/
theorem sidewall_fraction_width_dependence (s y mw mv : ℝ) (hs : 0 < s) (hy : 0 < y) (hmw : 0 < mw) (hmv : 0 < mv) :
    2 * mw / (s * (1 + mw * (2 / s + 1 / y) + mv / y)) = 2 * mw * y / (y + mw + mv) / (s + 2 * mw * y / (y + mw + mv)) := by
  field_simp
  ring

/-- The surface tension, taken as the derivative of the free energy g0·Av − kt·n·ln z with respect to the free area Av at fixed temperature, molecule number n, volume and wall area, equals g0 − kt·mv·(n/Vol)/d. Here d is written as 1 + mw·Aw/Vol + mv·Av/Vol. -/
theorem surface_tension_from_free_energy (v mw mv n kt g0 Vol Aw Av : ℝ) (hv : 0 < v) (hmw : 0 < mw) (hmv : 0 < mv) (hn : 0 < n)
    (hkt : 0 < kt) (hg0 : 0 < g0) (hVol : 0 < Vol) (hAw : 0 < Aw) (hAv : 0 < Av) :
    deriv (fun Av ↦ g0 * Av - kt * n * log ((Vol + mw * Aw + mv * Av) / v)) Av = g0 - kt * mv * (n / Vol) / (1 + mw * Aw / Vol + mv * Av / Vol) := by
  have hder : HasDerivAt (fun Av ↦ g0 * Av - kt * n * log ((Vol + mw * Aw + mv * Av) / v)) _ Av :=
    ((hasDerivAt_id' _).const_mul g0).fun_sub ((((((hasDerivAt_id' _).const_mul mv).const_add (Vol + mw * Aw)).div_const v).log (by positivity)).const_mul (kt * n))
  rw [hder.deriv]
  field_simp

/-- For Langmuir walls and initial concentration n, the residual of the molecule balance, b·x + (d − b)·x/(1 + k·x) − n, multiplied by 1 + k·x equals the quadratic b·k·x² + (d − k·n)·x − n. -/
theorem langmuir_balance_residual_as_quadratic (x n d b k : ℝ) (hx : 0 < x) (hn : 0 < n) (hd : 0 < d) (hb : 0 < b) (hk : 0 < k) :
    (b * x + (d - b) * x / (1 + k * x) - n) * (1 + k * x) = b * k * x ^ 2 + (d - k * n) * x - n := by
  field_simp
  ring

end SurfactantDepletionInAClosedResist
